import Mathlib

/-!
# Response of the critical miscut for double steps on Si(001)

On vicinal Si(001) at zero temperature, alternating single steps (height hv, energies per length e_A, e_B, mean spacing l) compete with double steps (energy e_D, spacing 2l) at miscut tan θ = hv/l. Single steps carry surface-stress jumps ±Fv, spread over Lorentzians of half-width av ≪ l, on an isotropic elastic half-space (shear modulus μ, Poisson ratio ν). Define Dv = e_A+e_B−e_D, Mv = 2πμ/(1−ν), C = Fv²/Mv and Λ = Dv·Mv/(2Fv²).

These model results are assumed. Without strain, the energies cross at l_c = π·av·exp(Λ), giving the critical miscut tan θ_c = hv/l_c. Under uniform strain ε = ε_xx−ε_yy (x across steps, y along), with optimised terrace widths, the single-step minus double-step energy per area is (C/l)[G(s)−ln y]. Here the variable y is l/l_c, s = sr·y, sr = Fv·ε·l_c/(πC), and G(s) = s(π/2−arctan s)+½ln(1+s²).
-/

open Real

namespace ResponseOfTheCriticalMiscutFor

/-- For positive parameters and no strain, the logarithmic derivative of tan θ_c with respect to the surface-stress jump, Fv·∂(ln tan θ_c)/∂Fv, equals 2Λ. -/
theorem critical_miscut_log_sensitivity_to_stress_jump (Fv Dv Mv av hv : ℝ) (hFv : 0 < Fv) (hDv : 0 < Dv) (hMv : 0 < Mv) (hav : 0 < av)
    (hhv : 0 < hv) :
    Fv * deriv (fun Fv ↦ log (hv / (π * av * exp (Dv * Mv / (2 * Fv ^ 2))))) Fv = 2 * Dv * Mv / (2 * Fv ^ 2) := by
  have hder : HasDerivAt (fun Fv ↦ log (hv / (π * av * exp (Dv * Mv / (2 * Fv ^ 2))))) _ Fv :=
    ((hasDerivAt_const _ hv).fun_div (((hasDerivAt_const _ (Dv * Mv)).fun_div (((hasDerivAt_id' _).fun_pow 2).const_mul 2) (by positivity)).exp.const_mul (π * av)) (by positivity)).log (by positivity)
  rw [hder.deriv]
  field_simp
  ring

/-- For positive parameters and no strain, the logarithmic derivative of tan θ_c with respect to the substrate stiffness, Mv·∂(ln tan θ_c)/∂Mv, equals −Λ. -/
theorem critical_miscut_log_sensitivity_to_stiffness (Fv Dv Mv av hv : ℝ) (hFv : 0 < Fv) (hDv : 0 < Dv) (hMv : 0 < Mv) (hav : 0 < av)
    (hhv : 0 < hv) :
    Mv * deriv (fun Mv ↦ log (hv / (π * av * exp (Dv * Mv / (2 * Fv ^ 2))))) Mv = (-Dv) * Mv / (2 * Fv ^ 2) := by
  have hder : HasDerivAt (fun Mv ↦ log (hv / (π * av * exp (Dv * Mv / (2 * Fv ^ 2))))) _ Mv :=
    ((hasDerivAt_const _ hv).fun_div ((((hasDerivAt_id' _).const_mul Dv).div_const (2 * Fv ^ 2)).exp.const_mul (π * av)) (by positivity)).log (by positivity)
  rw [hder.deriv]
  field_simp
  ring

/-- At fixed reduced strain sr and for y > 0, the derivative with respect to ln y of G(sr·y) − ln y, the single-step minus double-step energy in units of C/l, equals s(π/2 − arctan s) − 1 with s = sr·y. -/
theorem scaled_energy_difference_derivative_in_log_spacing (y sr : ℝ) (hy : 0 < y) :
    y * deriv (fun y ↦ sr * y * (π / 2 - arctan (sr * y)) + log (1 + (sr * y) ^ 2) / 2 - log y) y = sr * y * (π / 2 - arctan (sr * y)) - 1 := by
  have hder : HasDerivAt (fun y ↦ sr * y * (π / 2 - arctan (sr * y)) + log (1 + (sr * y) ^ 2) / 2 - log y) _ y :=
    ((((hasDerivAt_id' _).const_mul sr).fun_mul (((hasDerivAt_id' _).const_mul sr).arctan.const_sub (π / 2))).fun_add ((((((hasDerivAt_id' _).const_mul sr).fun_pow 2).const_add 1).log (by positivity)).div_const 2)).fun_sub ((hasDerivAt_id' _).log (by positivity))
  rw [hder.deriv]
  field_simp
  ring

end ResponseOfTheCriticalMiscutFor
